import Mathlib

/-!
# Entropy and enthalpy of dissociative adsorption from an ideal gas

An adlayer of fixed structure and coverage forms from an ideal diatomic gas through ½X₂(g) + ∗ ⇌ X∗, where ∗ is a free site. Here k is Boltzmann's constant and t the temperature. The gas's Helmholtz energy is taken as k·t·n·(ln(n/v) − 1), with n the number of molecules and v the one-molecule partition function, independent of n. The quantities k, t, n and v are positive.

Each adsorbed atom removes half a molecule, so the Gibbs energy of adsorption per atom is taken as ΔG = H0 − t·S0 − k·t·y/2. Here y = ln(p/p°), with p the gas pressure and p° the standard pressure; H0 and S0 are the standard adsorption enthalpy and entropy per atom, assumed independent of temperature. Derivatives with respect to t are at fixed y, that is, at fixed pressure.
-/

open Real

namespace EntropyAndEnthalpyOfDissociativeAdsorption

/-- The derivative of the ideal-gas Helmholtz energy k·t·n·(ln(n/v) − 1) with respect to the number of molecules n, at fixed t and v, is k·t·ln(n/v). -/
theorem ideal_gas_chemical_potential (k t n v : ℝ) (hk : 0 < k) (ht : 0 < t) (hn : 0 < n) (hv : 0 < v) :
    deriv (fun n ↦ k * t * n * (log (n / v) - 1)) n = k * t * log (n / v) := by
  have hder : HasDerivAt (fun n ↦ k * t * n * (log (n / v) - 1)) _ n :=
    ((hasDerivAt_id' _).const_mul (k * t)).fun_mul ((((hasDerivAt_id' _).div_const v).log (by positivity)).sub_const 1)
  rw [hder.deriv]
  field_simp
  ring

/-- The adsorption entropy per atom, −∂ΔG/∂t at fixed pressure, equals S0 + k·y/2. -/
theorem adsorption_entropy_has_half_log_pressure_term (k t y H0 S0 : ℝ) (hk : 0 < k) (ht : 0 < t) :
    -deriv (fun t ↦ H0 - t * S0 - k * t * y / 2) t = S0 + k * y / 2 := by
  have hder : HasDerivAt (fun t ↦ H0 - t * S0 - k * t * y / 2) _ t :=
    (((hasDerivAt_id' _).mul_const S0).const_sub H0).fun_sub ((((hasDerivAt_id' _).const_mul k).mul_const y).div_const 2)
  rw [hder.deriv]
  ring

/-- The adsorption enthalpy per atom, given by the Gibbs–Helmholtz expression −t²·∂(ΔG/t)/∂t at fixed pressure, equals the standard value H0 at any pressure. -/
theorem adsorption_enthalpy_eq_standard_enthalpy (k t y H0 S0 : ℝ) (hk : 0 < k) (ht : 0 < t) :
    (-t ^ 2) * deriv (fun t ↦ (H0 - t * S0 - k * t * y / 2) / t) t = H0 := by
  have hder : HasDerivAt (fun t ↦ (H0 - t * S0 - k * t * y / 2) / t) _ t :=
    ((((hasDerivAt_id' _).mul_const S0).const_sub H0).fun_sub ((((hasDerivAt_id' _).const_mul k).mul_const y).div_const 2)).fun_div (hasDerivAt_id' _) (by positivity)
  rw [hder.deriv]
  field_simp
  ring

end EntropyAndEnthalpyOfDissociativeAdsorption
